import Mathlib

/-!
# Rotation order and lattice constant of a Ta–Te quasicrystal from ring radii

The smallest rotation preserving a Ta–Te quasicrystal's diffraction pattern has angle θ = 2π/n, n > 2. The reflections are integer combinations of rotated copies b₀, b₁, … of one reciprocal vector of length q (inverse plane spacing, without 2π). In theorems with both x and y, these are the ring radii x = |b₀+b₁| = 2q·cos(θ/2) and y = |b₀−b₁| = 2q·sin(θ/2), so 2·arctan(y/x) estimates θ and π/arctan(y/x) estimates n. The radii have independent errors of equal variance; to first order, an estimate's variance is this variance times the sum of its squared partial derivatives. In the theorem with x alone, x is instead the order n, treated as real. The variable u is q, and √(2/3)/u is the cell edge a of the four-dimensional direct lattice for n = 12, with both planes equally scaled. All variables are positive.
-/

open Real

namespace RotationOrderAndLatticeConstantOf

/-- The derivative of the angle estimate 2·arctan(y/x) with respect to the radius x of the ring of b₀+b₁ is −2y/(x² + y²). -/
theorem deriv_angle_estimate_wrt_sum_radius (x y : ℝ) (hx : 0 < x) (hy : 0 < y) :
    deriv (fun x ↦ 2 * arctan (y / x)) x = (-2) * y / (x ^ 2 + y ^ 2) := by
  have hder : HasDerivAt (fun x ↦ 2 * arctan (y / x)) _ x :=
    ((hasDerivAt_const _ y).fun_div (hasDerivAt_id' _) (by positivity)).arctan.const_mul 2
  rw [hder.deriv]
  field_simp
  ring

/-- The derivative of the angle estimate 2·arctan(y/x) with respect to the radius y of the ring of b₀−b₁ is 2x/(x² + y²). -/
theorem deriv_angle_estimate_wrt_difference_radius (x y : ℝ) (hx : 0 < x) (hy : 0 < y) :
    deriv (fun y ↦ 2 * arctan (y / x)) y = 2 * x / (x ^ 2 + y ^ 2) := by
  have hder : HasDerivAt (fun y ↦ 2 * arctan (y / x)) _ y :=
    ((hasDerivAt_id' _).div_const x).arctan.const_mul 2
  rw [hder.deriv]
  field_simp

/-- The squares of the partial derivatives of the angle estimate with respect to the two ring radii x and y add up to 4/(x² + y²). -/
theorem sum_sq_partial_derivs_angle_estimate (x y : ℝ) (hx : 0 < x) (hy : 0 < y) :
    (deriv (fun x ↦ 2 * arctan (y / x)) x) ^ 2 + (deriv (fun y ↦ 2 * arctan (y / x)) y) ^ 2 = 4 / (x ^ 2 + y ^ 2) := by
  have hder1 : HasDerivAt (fun x ↦ 2 * arctan (y / x)) _ x :=
    ((hasDerivAt_const _ y).fun_div (hasDerivAt_id' _) (by positivity)).arctan.const_mul 2
  have hder2 : HasDerivAt (fun y ↦ 2 * arctan (y / x)) _ y :=
    ((hasDerivAt_id' _).div_const x).arctan.const_mul 2
  rw [hder1.deriv, hder2.deriv]
  field_simp
  ring

/-- The squares of the partial derivatives of the order estimate n̂ = π/arctan(y/x) with respect to the two ring radii x and y add up to (n̂²/(πρ))², where ρ = √(x² + y²). -/
theorem sum_sq_partial_derivs_order_estimate (x y : ℝ) (hx : 0 < x) (hy : 0 < y) :
    (deriv (fun x ↦ π / arctan (y / x)) x) ^ 2 + (deriv (fun y ↦ π / arctan (y / x)) y) ^ 2 = ((π / arctan (y / x)) ^ 2 / (π * √(x ^ 2 + y ^ 2))) ^ 2 := by
  have hder1 : HasDerivAt (fun x ↦ π / arctan (y / x)) _ x :=
    (hasDerivAt_const _ π).fun_div ((hasDerivAt_const _ y).fun_div (hasDerivAt_id' _) (by positivity)).arctan (by positivity)
  have hder2 : HasDerivAt (fun y ↦ π / arctan (y / x)) _ y :=
    (hasDerivAt_const _ π).fun_div ((hasDerivAt_id' _).div_const x).arctan (by positivity)
  rw [hder1.deriv, hder2.deriv]
  field_simp
  rw [Real.sq_sqrt (by positivity)]
  ring

/-- The rotation angle 2π/x for the order x exceeds the angle at the rounding boundary x + 1/2 by 2π/(x(2x + 1)). -/
theorem angle_gap_to_half_integer_rounding_boundary (x : ℝ) (hx : 0 < x) :
    2 * π / x - 2 * π / (x + 1 / 2) = 2 * π / (x * (2 * x + 1)) := by
  field_simp
  ring

/-- The reciprocal vector length u times the derivative of the cell edge a = √(2/3)/u with respect to u equals minus the cell edge: u·da/du = −a. -/
theorem reciprocal_length_mul_deriv_cell_edge_eq_neg_cell_edge (u : ℝ) (hu : 0 < u) :
    u * deriv (fun u ↦ √(2 / 3) / u) u = (-√(2 / 3)) / u := by
  have hder : HasDerivAt (fun u ↦ √(2 / 3) / u) _ u :=
    (hasDerivAt_const _ (√(2 / 3))).fun_div (hasDerivAt_id' _) (by positivity)
  rw [hder.deriv]
  field_simp
  ring

end RotationOrderAndLatticeConstantOf
